import Mathlib

/-!
# Removal exponent of tungsten polishing with frictional heating

Tungsten in an iron-catalysed peroxide slurry is removed by oxidation and abrasion in series, with rates k₁ and k₂ and total removal rate r = k₁k₂/(k₁ + k₂). With x the pressure times the sliding speed, k₂ = cx, and steady heating raises the temperature from T₀ to T = T₀ + ax. The oxidation rate follows an Arrhenius law with activation energy E and equals κ at T₀; c, a, κ and E are positive constants, and R is the gas constant.

The symbols are th = ax/T₀, g = E/(RT₀), s = cT₀/(aκ), u = g·th/(1 + th) = ln(k₁/κ), B = g·th/(1 + th)² = d ln k₁/d ln x, f = k₂/(k₁ + k₂), and n = 1 + f(B − 1), the local exponent of r in x. Thus k₂/κ = s·th.
-/

open Real

namespace RemovalExponentOfTungstenPolishingWith

/-- The logarithmic derivative of the removal rate with respect to the relative heating th is 1 + f(B − 1). -/
theorem removal_exponent_eq (th g s B u f n : ℝ) (hth : 0 < th) (hg : 0 < g) (hs : 0 < s)
    (eB : B = g * th / (1 + th) ^ 2) (eu : u = g * th / (1 + th))
    (ef : f = s * th / (s * th + exp u)) (en : n = 1 + f * (B - 1)) :
    th * deriv (fun th ↦ log (s * th * exp (g * th / (1 + th)) / (s * th + exp (g * th / (1 + th))))) th = n := by
  subst en ef eu eB
  have hder : HasDerivAt (fun th ↦ log (s * th * exp (g * th / (1 + th)) / (s * th + exp (g * th / (1 + th))))) _ th :=
    ((((hasDerivAt_id' _).const_mul s).fun_mul (((hasDerivAt_id' _).const_mul g).fun_div ((hasDerivAt_id' _).const_add 1) (by positivity)).exp).fun_div (((hasDerivAt_id' _).const_mul s).fun_add (((hasDerivAt_id' _).const_mul g).fun_div ((hasDerivAt_id' _).const_add 1) (by positivity)).exp) (by positivity)).log (by positivity)
  rw [hder.deriv]
  field_simp
  ring

/-- The derivative of the oxidation exponent B with respect to the relative heating th is g(1 − th)/(1 + th)³. -/
theorem deriv_oxidation_exponent (th g : ℝ) (hth : 0 < th) (hg : 0 < g) :
    deriv (fun th ↦ g * th / (1 + th) ^ 2) th = g * (1 - th) / (1 + th) ^ 3 := by
  have hder : HasDerivAt (fun th ↦ g * th / (1 + th) ^ 2) _ th :=
    ((hasDerivAt_id' _).const_mul g).fun_div (((hasDerivAt_id' _).const_add 1).fun_pow 2) (by positivity)
  rw [hder.deriv]
  field_simp
  ring

/-- At th = 1, where the heating equals T₀, the oxidation exponent B is g/4. -/
theorem oxidation_exponent_at_one (g : ℝ) (hg : 0 < g) :
    g * 1 / (1 + 1) ^ 2 = g / 4 := by
  ring

/-- The logarithmic derivative of the rate ratio k₂/k₁ with respect to the relative heating th is 1 − B. -/
theorem abrasion_oxidation_ratio_exponent (th g s B : ℝ) (hth : 0 < th) (hg : 0 < g) (hs : 0 < s) (eB : B = g * th / (1 + th) ^ 2) :
    th * deriv (fun th ↦ log (s * th * exp (-(g * th / (1 + th))))) th = 1 - B := by
  subst eB
  have hder : HasDerivAt (fun th ↦ log (s * th * exp (-(g * th / (1 + th))))) _ th :=
    (((hasDerivAt_id' _).const_mul s).fun_mul (((hasDerivAt_id' _).const_mul g).fun_div ((hasDerivAt_id' _).const_add 1) (by positivity)).fun_neg.exp).log (by positivity)
  rw [hder.deriv]
  field_simp
  ring

/-- At zero heating, the derivative of the removal exponent n with respect to th is −s. -/
theorem deriv_removal_exponent_at_zero_heating (g s : ℝ) (hg : 0 < g) (hs : 0 < s) (hne : s * 0 + exp (g * 0 / (1 + 0)) ≠ 0)
    (hne1 : (1 + 0) ^ 2 ≠ 0) :
    deriv (fun th ↦ 1 + s * th / (s * th + exp (g * th / (1 + th))) * (g * th / (1 + th) ^ 2 - 1)) 0 = -s := by
  have hder : HasDerivAt (fun th ↦ 1 + s * th / (s * th + exp (g * th / (1 + th))) * (g * th / (1 + th) ^ 2 - 1)) _ 0 :=
    ((((hasDerivAt_id' _).const_mul s).fun_div (((hasDerivAt_id' _).const_mul s).fun_add (((hasDerivAt_id' _).const_mul g).fun_div ((hasDerivAt_id' _).const_add 1) (by positivity)).exp) (by positivity)).fun_mul ((((hasDerivAt_id' _).const_mul g).fun_div (((hasDerivAt_id' _).const_add 1).fun_pow 2) (by positivity)).sub_const 1)).const_add 1
  rw [hder.deriv]
  norm_num

/-- At s = 0 and fixed th, the derivative of the removal exponent n with respect to s is th·exp(−u)·(B − 1). -/
theorem deriv_removal_exponent_at_zero_s (th g B u : ℝ) (hth : 0 < th) (hg : 0 < g) (hne : 0 * th + exp (g * th / (1 + th)) ≠ 0)
    (eB : B = g * th / (1 + th) ^ 2) (eu : u = g * th / (1 + th)) :
    deriv (fun s ↦ 1 + s * th / (s * th + exp (g * th / (1 + th))) * (g * th / (1 + th) ^ 2 - 1)) 0 = th * exp (-u) * (B - 1) := by
  subst eu eB
  have hder : HasDerivAt (fun s ↦ 1 + s * th / (s * th + exp (g * th / (1 + th))) * (g * th / (1 + th) ^ 2 - 1)) _ 0 :=
    ((((hasDerivAt_id' _).mul_const th).fun_div (((hasDerivAt_id' _).mul_const th).add_const (exp (g * th / (1 + th)))) (by positivity)).mul_const (g * th / (1 + th) ^ 2 - 1)).const_add 1
  rw [hder.deriv]
  simp only [Real.exp_add, Real.exp_sub, Real.exp_neg]
  field_simp
  ring

end RemovalExponentOfTungstenPolishingWith
